import Mathlib

/-!
# Nucleation barrier and undercooling of a crystal facet

A perfect crystal facet grows from its melt, and each new layer starts from a circular disc-shaped nucleus. The disc has height hs, and its edge costs the free energy bs per unit length, the same in all directions. Ls is the latent heat of fusion per unit volume of crystal, Ts the melting temperature, and ds the undercooling, that is, Ts minus the facet temperature. The entropy of fusion per volume is taken as constant, Ls/Ts. rs is the critical radius, at which the free energy of forming the disc is stationary.

The growth speed V of the facet is taken to follow V = V₀·exp(−B/ΔT), with ΔT the undercooling and V₀ and B positive constants. vq is the ratio V/V₀, so the undercooling in units of B is ΔT/B = −1/log vq, with the natural logarithm.
-/

open Real

namespace NucleationBarrierAndUndercoolingOfA

/-- At the critical radius rs = bs·Ts/(hs·Ls·ds), the free energy of forming the disc, edge cost minus volume gain, equals π·bs²·Ts/(hs·Ls·ds). -/
theorem disc_formation_energy_at_critical_radius (bs hs Ls ds Ts rs : ℝ) (hbs : 0 < bs) (hhs : 0 < hs) (hLs : 0 < Ls) (hds : 0 < ds)
    (hTs : 0 < Ts) (ers : rs = bs * Ts / (hs * Ls * ds)) :
    2 * π * rs * bs - π * rs ^ 2 * hs * Ls * ds / Ts = π * bs ^ 2 * Ts / (hs * Ls * ds) := by
  subst ers
  field_simp
  ring

/-- The slope d ln ΔT / d ln V, the relative change of the undercooling per relative change of the growth speed, equals −1/log vq. -/
theorem log_log_slope_of_undercooling_vs_growth_speed (vq : ℝ) (hvq : 0 < vq) (hne : (-1) / log vq ≠ 0) (hne1 : log vq ≠ 0) :
    vq * deriv (fun vq ↦ (-1) / log vq) vq / ((-1) / log vq) = (-1) / log vq := by
  have hder : HasDerivAt (fun vq ↦ (-1) / log vq) _ vq :=
    (hasDerivAt_const _ (-1)).fun_div ((hasDerivAt_id' _).log (by positivity)) hne1
  rw [hder.deriv]
  field_simp
  ring

end NucleationBarrierAndUndercoolingOfA
